import Mathlib

/-!
# Twist derivative coupling in a three-state model of extended multistate perturbation theory

Two neighbouring silicon dangling bonds are modelled by covalent and ionic reference states a, b and an external state c, all orthonormal and geometry-independent. With pyramidalisation x and twist y, the Hamiltonian is [[k·x, l·y, 0], [l·y, −k·x, w], [0, w, ε]] and the Fock operator is diag(−dl, dl, Dl). Extended multistate perturbation theory gives a second-order effective Hamiltonian: the a, b block with the ionic state lowered by ss = w²/(Dl − dl).

The eigenstates of the uncorrected block are rotated from a, b by φ/2, where tan φ = l·y/(k·x). Those of the effective Hamiltonian are rotated by χ/2, where tan χ = l·y/(k·x + ss/2). The twist coupling ⟨lower|∂upper/∂y⟩ within the reference space is taken as given: ½ ∂φ/∂y for the uncorrected states (the reference term) and ½ ∂χ/∂y for the corrected ones. The theorems evaluate these derivatives at y = 0, x > 0.
-/

open Real

namespace TwistDerivativeCouplingInAThree

/-- For positive x, k and l, half the y-derivative of φ = arctan(l·y/(k·x)) at y = 0, the reference term of the twist coupling, equals l/(2·k·x). -/
theorem reference_twist_coupling_at_zero_twist (x k l : ℝ) (hx : 0 < x) (hk : 0 < k) (hl : 0 < l) :
    deriv (fun y ↦ arctan (l * y / (k * x))) 0 / 2 = l / (2 * k * x) := by
  have hder : HasDerivAt (fun y ↦ arctan (l * y / (k * x))) _ 0 :=
    (((hasDerivAt_id' _).const_mul l).div_const (k * x)).arctan
  rw [hder.deriv]
  ring

/-- For positive x, k, l, w, Dl and dl, with Dl ≠ dl, ss = w²/(Dl − dl) and 2·k·x + ss ≠ 0, half the y-derivative of arctan(l·y/(k·x + ss/2)) at y = 0, the twist coupling of the corrected states, equals l/(2·k·x + ss). -/
theorem corrected_twist_coupling_at_zero_twist (x k l w Dl dl ss : ℝ) (hx : 0 < x) (hk : 0 < k) (hl : 0 < l) (hw : 0 < w) (hDl : 0 < Dl)
    (hdl : 0 < dl) (hne : Dl - dl ≠ 0) (hne1 : k * x + w ^ 2 / (Dl - dl) / 2 ≠ 0)
    (hne2 : 2 * k * x + ss ≠ 0) (ess : ss = w ^ 2 / (Dl - dl)) :
    deriv (fun y ↦ arctan (l * y / (k * x + w ^ 2 / (Dl - dl) / 2))) 0 / 2 = l / (2 * k * x + ss) := by
  subst ess
  have hder : HasDerivAt (fun y ↦ arctan (l * y / (k * x + w ^ 2 / (Dl - dl) / 2))) _ 0 :=
    (((hasDerivAt_id' _).const_mul l).div_const (k * x + w ^ 2 / (Dl - dl) / 2)).arctan
  rw [hder.deriv]
  field_simp
  ring

end TwistDerivativeCouplingInAThree
